import Mathlib

/-!
# Lag of a vibration pattern on a turning ring

A thin, uniform, elastically isotropic, undamped ring with an unstretched mid-line vibrates in its plane in the flexural mode of order n. It turns about its axis at a constant rate Ω; terms in Ω² are dropped. At the angle th along the ring, wr is the radial displacement (outward positive), and a and b are the amplitudes of its cosine and sine shapes. Each shape has modal mass M; the Coriolis forces on a and b are 2GΩ db/dt and −2GΩ da/dt. The pattern turns relative to the ring at the rate −kΩ, with k = G/(nM). In units of half the ring mass, G = 2/n and M = 1 + 1/n². Evenly spaced shuttles that slide only radially, their number not a divisor of 2n, add s, their total mass over the ring mass, to M and leave G unchanged.
-/

open Real

namespace LagOfAVibrationPatternOn

/-- For n = 4, the radial displacement wr and the derivative with respect to th of the tangential displacement (−a sin 4th + b cos 4th)/4 add up to zero, so the mid-line does not stretch. -/
theorem midline_unstretched_in_mode_four (th a b wr : ℝ) (ewr : wr = a * cos (4 * th) + b * sin (4 * th)) :
    wr + deriv (fun th ↦ ((-a) * sin (4 * th) + b * cos (4 * th)) / 4) th = 0 := by
  subst ewr
  have hder : HasDerivAt (fun th ↦ ((-a) * sin (4 * th) + b * cos (4 * th)) / 4) _ th :=
    ((((hasDerivAt_id' _).const_mul 4).sin.const_mul (-a)).fun_add (((hasDerivAt_id' _).const_mul 4).cos.const_mul b)).div_const 4
  rw [hder.deriv]
  ring

/-- For the ring without shuttles, the ratio k of G to n times the modal mass equals 2/(n² + 1). -/
theorem lag_factor_of_bare_ring (n : ℝ) (hn : 0 < n) :
    2 / n / (n * (1 + 1 / n ^ 2)) = 2 / (n ^ 2 + 1) := by
  field_simp

/-- For the ring with radial shuttles of relative mass s, the ratio k of G to n times the modal mass equals 2/(n²(1 + s) + 1). -/
theorem lag_factor_with_radial_shuttles (n s : ℝ) (hn : 0 < n) (hs : 0 < s) :
    2 / n / (n * (1 + s + 1 / n ^ 2)) = 2 / (n ^ 2 * (1 + s) + 1) := by
  field_simp

end LagOfAVibrationPatternOn
